import Mathlib

/-!
# Gel dose and bake temperature of a hafnium-oxo film

In a model hafnium-oxo film, exposure activates ligand sites, and a bake at constant temperature turns activated sites irreversibly into condensed links by a first-order reaction. The activated fraction p is the number of activated sites at the start of the bake divided by the number of all sites. The rate constant is k, and t is the time since the start of the bake.

For the gel dose, t is the whole bake time and T the absolute bake temperature. The rate constant follows the Arrhenius law k = A·exp(−th/T), with constant prefactor A and th the molar activation energy divided by the molar gas constant. Activation is low, so p is the incident dose divided by a constant dose d. The film gels at a fixed condensed fraction c of all sites, which gives the gel dose c·d/(1 − exp(−u)) with u = k·t.
-/

open Real

namespace GelDoseAndBakeTemperatureOf

/-- The condensed fraction p·(1 − exp(−k·t)) grows at a rate equal to k times the fraction of sites that are activated but not yet condensed. -/
theorem condensed_fraction_satisfies_first_order_rate_law (k t p : ℝ) (hk : 0 < k) (ht : 0 < t) (hp : 0 < p) :
    deriv (fun t ↦ p * (1 - exp ((-k) * t))) t = k * (p - p * (1 - exp ((-k) * t))) := by
  have hder : HasDerivAt (fun t ↦ p * (1 - exp ((-k) * t))) _ t :=
    (((hasDerivAt_id' _).const_mul (-k)).exp.const_sub 1).const_mul p
  rw [hder.deriv]
  ring

/-- At fixed bake time, the derivative of the logarithm of the gel dose with respect to the bake temperature is −(th/T²)·u/(exp(u) − 1). -/
theorem deriv_log_gel_dose_wrt_bake_temperature (t T A th c d u : ℝ) (ht : 0 < t) (hT : 0 < T) (hA : 0 < A) (hth : 0 < th) (hc : 0 < c)
    (hd : 0 < d) (hne : 1 - exp (-(A * exp ((-th) / T) * t)) ≠ 0) (hne1 : exp u - 1 ≠ 0)
    (eu : u = A * exp ((-th) / T) * t) :
    deriv (fun T ↦ log (c * d / (1 - exp (-(A * exp ((-th) / T) * t))))) T = (-(th / T ^ 2)) * u / (exp u - 1) := by
  subst eu
  have hder : HasDerivAt (fun T ↦ log (c * d / (1 - exp (-(A * exp ((-th) / T) * t))))) _ T :=
    ((hasDerivAt_const _ (c * d)).fun_div (((((hasDerivAt_const _ (-th)).fun_div (hasDerivAt_id' _) (by positivity)).exp.const_mul A).mul_const t).fun_neg.exp.const_sub 1) hne).log (by positivity)
  rw [hder.deriv]
  simp only [Real.exp_add, Real.exp_sub, Real.exp_neg]
  field_simp
  ring

end GelDoseAndBakeTemperatureOf
